import Mathlib

/-!
# Frequency shift and mode occupations in the FPUT-β chain

A classical chain of equal masses has springs with a quadratic energy and a quartic energy bq·r⁴/4, where r is the stretch of a spring. The stretches are taken as Gaussian, and Kq is the spring constant that already includes the mean stiffening by the quartic term. th is the thermal energy k_BT, and x is a change of the spring constant. Phonon frequencies are proportional to the square root of the spring constant. The quartic term couples four phonons with the strength 3·bq/(4·N·Kq²)·√(Ω₁Ω₂Ω₃Ω₄), where N is the number of sites and Ωᵢ are the phonon frequencies. In the scattering of phonons 1 and 2 into 3 and 4, w2, w3 and w4 are the angular frequencies Ω₂, Ω₃ and Ω₄. Energy conservation makes w3 + w4 − w2 the frequency of phonon 1. A mode of frequency w in equilibrium has the mean squared amplitude th/w.
-/

open Real

namespace FrequencyShiftAndModeOccupationsIn

/-- The relative frequency shift from the pairings in the four-phonon coupling, 2·3·bq/(4·Kq²)·th, equals the first-order relative frequency shift caused by a spring constant change of 3·bq·th/Kq. -/
theorem pairing_shift_eq_spring_stiffening_shift (th bq Kq : ℝ) (hth : 0 < th) (hbq : 0 < bq) (hKq : 0 < Kq) :
    2 * 3 * bq / (4 * Kq ^ 2) * th = deriv (fun x ↦ log (√(Kq + x))) 0 * 3 * bq * th / Kq := by
  have hder : HasDerivAt (fun x ↦ log (√(Kq + x))) _ 0 :=
    (((hasDerivAt_id' _).const_add Kq).sqrt (by positivity)).log (by positivity)
  rw [hder.deriv]
  field_simp
  rw [Real.sq_sqrt (by positivity)]
  ring

/-- For the equilibrium values nᵢ = th/wᵢ of modes 2, 3 and 4, the combination n₂n₃ + n₂n₄ − n₃n₄ equals n₂n₃n₄ times (w3 + w4 − w2)/th. -/
theorem equilibrium_loss_bracket_eq_triple_product (th w2 w3 w4 : ℝ) (hth : 0 < th) (hw2 : 0 < w2) (hw3 : 0 < w3) (hw4 : 0 < w4) :
    th / w2 * (th / w3) + th / w2 * (th / w4) - th / w3 * (th / w4) = th / w2 * (th / w3) * (th / w4) * (w3 + w4 - w2) / th := by
  field_simp
  ring

end FrequencyShiftAndModeOccupationsIn
